import Mathlib

/-!
# Monocrystalline yield of a square silicon ingot with grains advancing from the walls

A square silicon ingot of width W and height H solidifies upwards, with a horizontal front, from a single-crystal seed covering its base. Parasitic grains start at the foot of all four walls; their boundaries lean inwards at a constant angle φ to the vertical and stay fixed in the solid. No other grains form.

The variable ss = H·tan φ/W is one boundary's inward displacement over the full height, divided by W. The yield, the single crystal's fraction of the ingot volume, is 1 − 2·ss + 4·ss²/3 for 0 < ss ≤ 1/2. For ss ≥ 1/2 the crystal is a complete pyramid and the yield is 1/(6·ss).

For ss = 1/2, eta (0 < eta ≤ 1) is the height, divided by H, of a monocrystalline square block of side W·(1 − eta) standing on the seed. It occupies the fraction eta·(1 − eta)² of the ingot.
-/

open Real

namespace MonocrystallineYieldOfASquareSilicon

/-- For ss > 0, the polynomial yield expression 1 − 2·ss + 4·ss²/3 minus the complete-pyramid expression 1/(6·ss) equals (2·ss − 1)³/(6·ss). -/
theorem difference_of_yield_branches (ss : ℝ) (hss : 0 < ss) :
    1 - 2 * ss + 4 * ss ^ 2 / 3 - 1 / (6 * ss) = (2 * ss - 1) ^ 3 / (6 * ss) := by
  field_simp
  ring

/-- For ss > 0, the derivative of the complete-pyramid yield expression 1/(6·ss) with respect to ss is −1/(6·ss²). -/
theorem deriv_complete_pyramid_yield (ss : ℝ) (hss : 0 < ss) :
    deriv (fun ss ↦ 1 / (6 * ss)) ss = (-1) / (6 * ss ^ 2) := by
  have hder : HasDerivAt (fun ss ↦ 1 / (6 * ss)) _ ss :=
    (hasDerivAt_const _ 1).fun_div ((hasDerivAt_id' _).const_mul 6) (by positivity)
  rw [hder.deriv]
  ring

/-- For eta > 0, the derivative of the block's volume fraction eta·(1 − eta)² with respect to its reduced height eta is (1 − eta)·(1 − 3·eta). -/
theorem deriv_block_volume_fraction (eta : ℝ) (heta : 0 < eta) :
    deriv (fun eta ↦ eta * (1 - eta) ^ 2) eta = (1 - eta) * (1 - 3 * eta) := by
  have hder : HasDerivAt (fun eta ↦ eta * (1 - eta) ^ 2) _ eta :=
    (hasDerivAt_id' _).fun_mul (((hasDerivAt_id' _).const_sub 1).fun_pow 2)
  rw [hder.deriv]
  ring

end MonocrystallineYieldOfASquareSilicon
